import Mathlib

/-!
# Clamped piezoelectric plate with a disc electrode: enthalpy density and modal force

A clamped circular plate of radius a carries a thin, linear piezoelectric layer, isotropic in its plane, poled along the normal z and driven by a central disc electrode of radius b.

Sr and St are the radial and hoop strains, Sg = Sr+St, and Ez is the electric field along z. The plane-stress moduli at constant field are c1 = c₁₁ and c2 = c₁₂, ee is the effective transverse piezoelectric coefficient e₃₁,f, and ep is the permittivity at constant in-plane strain. The electric enthalpy density is

h = c1·(Sr+St)²/2 − (c1−c2)·Sr·St − ee·Ez·(Sr+St) − ep·Ez²/2.

Both x and y denote the covered area fraction b²/a². For Kirchhoff bending with shape (1−r²/a²)² at radius r, and a uniform field confined beneath the disc, the modal force is proportional to x(1−x) at fixed voltage and to √y·(1−y) at fixed capacitive energy.
-/

open Real

namespace ClampedPiezoelectricPlateWithADisc

/-- The derivative of the electric enthalpy density with respect to the radial strain is the radial stress c1·Sr + c2·St − ee·Ez. -/
theorem enthalpy_density_deriv_radial_strain (c1 c2 ep ee Ez Sr St : ℝ) (hc1 : 0 < c1) (hc2 : 0 < c2) (hep : 0 < ep) :
    deriv (fun Sr ↦ c1 * (Sr + St) ^ 2 / 2 - (c1 - c2) * Sr * St - ee * Ez * (Sr + St) - ep * Ez ^ 2 / 2) Sr = c1 * Sr + c2 * St - ee * Ez := by
  have hder : HasDerivAt (fun Sr ↦ c1 * (Sr + St) ^ 2 / 2 - (c1 - c2) * Sr * St - ee * Ez * (Sr + St) - ep * Ez ^ 2 / 2) _ Sr :=
    (((((((hasDerivAt_id' _).add_const St).fun_pow 2).const_mul c1).div_const 2).fun_sub (((hasDerivAt_id' _).const_mul (c1 - c2)).mul_const St)).fun_sub (((hasDerivAt_id' _).add_const St).const_mul (ee * Ez))).sub_const (ep * Ez ^ 2 / 2)
  rw [hder.deriv]
  ring

/-- The derivative of the electric enthalpy density with respect to the hoop strain is the hoop stress c2·Sr + c1·St − ee·Ez. -/
theorem enthalpy_density_deriv_hoop_strain (c1 c2 ep ee Ez Sr St : ℝ) (hc1 : 0 < c1) (hc2 : 0 < c2) (hep : 0 < ep) :
    deriv (fun St ↦ c1 * (Sr + St) ^ 2 / 2 - (c1 - c2) * Sr * St - ee * Ez * (Sr + St) - ep * Ez ^ 2 / 2) St = c2 * Sr + c1 * St - ee * Ez := by
  have hder : HasDerivAt (fun St ↦ c1 * (Sr + St) ^ 2 / 2 - (c1 - c2) * Sr * St - ee * Ez * (Sr + St) - ep * Ez ^ 2 / 2) _ St :=
    (((((((hasDerivAt_id' _).const_add Sr).fun_pow 2).const_mul c1).div_const 2).fun_sub ((hasDerivAt_id' _).const_mul ((c1 - c2) * Sr))).fun_sub (((hasDerivAt_id' _).const_add Sr).const_mul (ee * Ez))).sub_const (ep * Ez ^ 2 / 2)
  rw [hder.deriv]
  ring

/-- Minus the derivative of the electric enthalpy density with respect to the field is the electric displacement ee·(Sr + St) + ep·Ez. -/
theorem neg_enthalpy_density_deriv_field (c1 c2 ep ee Ez Sr St : ℝ) (hc1 : 0 < c1) (hc2 : 0 < c2) (hep : 0 < ep) :
    -deriv (fun Ez ↦ c1 * (Sr + St) ^ 2 / 2 - (c1 - c2) * Sr * St - ee * Ez * (Sr + St) - ep * Ez ^ 2 / 2) Ez = ee * (Sr + St) + ep * Ez := by
  have hder : HasDerivAt (fun Ez ↦ c1 * (Sr + St) ^ 2 / 2 - (c1 - c2) * Sr * St - ee * Ez * (Sr + St) - ep * Ez ^ 2 / 2) _ Ez :=
    ((((hasDerivAt_id' _).const_mul ee).mul_const (Sr + St)).const_sub (c1 * (Sr + St) ^ 2 / 2 - (c1 - c2) * Sr * St)).fun_sub ((((hasDerivAt_id' _).fun_pow 2).const_mul ep).div_const 2)
  rw [hder.deriv]
  ring

/-- At the field Ez = −ee·Sg/ep, which corresponds to zero electric displacement, the piezoelectric and dielectric terms of the enthalpy density add up to ee²·Sg²/(2·ep). -/
theorem field_terms_at_zero_electric_displacement (ep ee Sg : ℝ) (hep : 0 < ep) :
    (-ee) * ((-ee) * Sg / ep) * Sg - ep * ((-ee) * Sg / ep) ^ 2 / 2 = ee ^ 2 * Sg ^ 2 / (2 * ep) := by
  field_simp
  ring

/-- The factor x(1 − x) of the modal force at fixed voltage equals 1/4 − (x − 1/2)². -/
theorem fixed_voltage_force_factor_completed_square (x : ℝ) (hx : 0 < x) :
    x * (1 - x) = 1 / 4 - (x - 1 / 2) ^ 2 := by
  ring

/-- For y > 0, the factor √y·(1 − y) of the modal force at fixed capacitive energy has the derivative (1 − 3y)/(2√y) with respect to the covered area fraction y. -/
theorem fixed_energy_force_factor_deriv (y : ℝ) (hy : 0 < y) :
    deriv (fun y ↦ √y * (1 - y)) y = (1 - 3 * y) / (2 * √y) := by
  have hder : HasDerivAt (fun y ↦ √y * (1 - y)) _ y :=
    ((hasDerivAt_id' _).sqrt (by positivity)).fun_mul ((hasDerivAt_id' _).const_sub 1)
  rw [hder.deriv]
  field_simp
  rw [Real.sq_sqrt (by positivity)]
  ring

end ClampedPiezoelectricPlateWithADisc
